import Mathlib

/-!
# Variational transition-state theory: the free-energy gain and its dependence on mass

In variational transition-state theory the dividing surface lies at the free-energy maximum along the mass-weighted unstable coordinate s, with s = 0 at the saddle. Motion along s is classical; the stable vibrations are harmonic and quantised. The free energy is taken to second order, G(s) − G(0) = g·s − KK·s²/2, with slope g and curvature −KK at the saddle. Its gain at the maximum is Δ = g²/(2·KK).

Dividing all masses of a reference isotopologue by lam², on the same Born–Oppenheimer potential, multiplies every frequency by lam; s remains the reference coordinate. For the reference, i·Om is the imaginary saddle frequency, and Z1 and Z2 are the first and second s-derivatives of the total zero-point energy at the saddle. In the zero-point limit, where each vibration contributes only its zero-point energy, g = lam·Z1 and KK becomes Kz = Om² − lam·Z2.
-/

open Real

namespace VariationalTransitionStateTheoryTheFree

/-- For KK > 0, the second-order free-energy change g·s − KK·s²/2 equals the gain g²/(2·KK) minus KK/2 times the squared distance of s from g/KK. -/
theorem free_energy_profile_completed_square (s g KK : ℝ) (hKK : 0 < KK) :
    g * s - KK * s ^ 2 / 2 = g ^ 2 / (2 * KK) - KK * (s - g / KK) ^ 2 / 2 := by
  field_simp
  ring

/-- For positive Om and lam and nonzero Kz = Om² − lam·Z2, the derivative of the zero-point-limit gain lam²·Z1²/(2·(Om² − lam·Z2)) with respect to the frequency scale factor lam is lam·Z1²·(Kz + Om²)/(2·Kz²). -/
theorem zero_point_gain_derivative_in_frequency_scale (Z1 Z2 Om lam Kz : ℝ) (hOm : 0 < Om) (hlam : 0 < lam) (hne : 2 * (Om ^ 2 - lam * Z2) ≠ 0)
    (hne1 : 2 * Kz ^ 2 ≠ 0) (eKz : Kz = Om ^ 2 - lam * Z2) :
    deriv (fun lam ↦ lam ^ 2 * Z1 ^ 2 / (2 * (Om ^ 2 - lam * Z2))) lam = lam * Z1 ^ 2 * (Kz + Om ^ 2) / (2 * Kz ^ 2) := by
  subst eKz
  have hder : HasDerivAt (fun lam ↦ lam ^ 2 * Z1 ^ 2 / (2 * (Om ^ 2 - lam * Z2))) _ lam :=
    (((hasDerivAt_id' _).fun_pow 2).mul_const (Z1 ^ 2)).fun_div ((((hasDerivAt_id' _).mul_const Z2).const_sub (Om ^ 2)).const_mul 2) hne
  rw [hder.deriv]
  field_simp
  ring

end VariationalTransitionStateTheoryTheFree
